import Mathlib

/-!
# Positronium formation in positron–atom collisions: kinematics and cross-section factors

A positron captures an atom's active electron and forms positronium (Ps) in shell n, with binding energy 1/(4n²). The premises are nonrelativistic motion, spin-independent forces, no annihilation, a frozen, infinitely heavy core, and a first-order plane-wave amplitude T omitting the positron–core potential (Brinkman–Kramers). Units are atomic.

k and K are the momenta of incoming positron and outgoing Ps, cs the cosine of the angle between them, p the pair's relative momentum, r the electron's position, and s the positron's position minus r. The first two theorems use positive components along one axis; elsewhere k and K are magnitudes. The atom's ionisation energy is Iof, or Z (not a nuclear charge) in the last theorem. With vectors p = k − K/2 and q = K − k, T contains the prefactor D = p² + 1/(4n²).
-/

open Real

namespace PositroniumFormationInPositronAtomCollisions

/-- Along one axis, the kinetic energies of a positron with momentum K/2 + p and an electron with momentum K/2 − p add up to the centre-of-mass energy K²/4 plus the relative energy p². -/
theorem pair_kinetic_energy_splits_into_centre_of_mass_and_relative (K p : ℝ) (hK : 0 < K) (hp : 0 < p) :
    (K / 2 + p) ^ 2 / 2 + (K / 2 - p) ^ 2 / 2 = K ^ 2 / 4 + p ^ 2 := by
  ring

/-- Along one axis, with the positron at r + s and the centre of mass at r + s/2, the incoming plane-wave phase minus the outgoing one equals (k − K/2)s − (K − k)r. -/
theorem capture_phase_in_relative_and_electron_coordinates (k K r s : ℝ) (hk : 0 < k) (hK : 0 < K) (hr : 0 < r) (hs : 0 < s) :
    k * (r + s) - K * (r + s / 2) = (k - K / 2) * s - (K - k) * r := by
  ring

/-- If energy is conserved, k²/2 − Iof = K²/4 − 1/(4n²), then the prefactor p² + 1/(4n²) equals q²/2 + Iof. Here p² and q² are written out in terms of k, K and cs. -/
theorem amplitude_prefactors_agree_by_energy_conservation (k K n cs Iof : ℝ) (hk : 0 < k) (hK : 0 < K) (hn : 0 < n)
    (eIof : Iof = k ^ 2 / 2 - K ^ 2 / 4 + 1 / (4 * n ^ 2)) :
    k ^ 2 - k * K * cs + K ^ 2 / 4 + 1 / (4 * n ^ 2) = (K ^ 2 - 2 * k * K * cs + k ^ 2) / 2 + Iof := by
  subst eIof
  ring

/-- The golden-rule factor 2πK²/((2π)³ · d(K²/4)/dK), which multiplies |T|² in the rate per solid angle, equals K/(2π²). -/
theorem golden_rule_factor_for_outgoing_positronium (K : ℝ) (hK : 0 < K) (hne : (2 * π) ^ 3 * deriv (fun K ↦ K ^ 2 / 4) K ≠ 0) :
    2 * π * K ^ 2 / ((2 * π) ^ 3 * deriv (fun K ↦ K ^ 2 / 4) K) = K / (2 * π ^ 2) := by
  have hder : HasDerivAt (fun K ↦ K ^ 2 / 4) _ K :=
    ((hasDerivAt_id' _).fun_pow 2).div_const 4
  rw [hder.deriv]
  field_simp
  ring

/-- At the Ps decay constant β = 1/(2n), the numerator 64πn²β⁵ of Fock's sum rule for the momentum densities of shell n equals 2π/n³. -/
theorem fock_sum_rule_numerator_for_positronium (n : ℝ) (hn : 0 < n) :
    64 * π * n ^ 2 * (1 / (2 * n)) ^ 5 = 2 * π / n ^ 3 := by
  field_simp
  ring

/-- For ionisation energy Z, inserting q² = 1/n² − 4Z, the value for exothermic capture at zero positron energy, into D = q²/2 + Z gives 1/(2n²) − Z. -/
theorem prefactor_at_zero_positron_energy (n Z : ℝ) (hn : 0 < n) (hZ : 0 < Z) :
    (1 / n ^ 2 - 4 * Z) / 2 + Z = 1 / (2 * n ^ 2) - Z := by
  ring

end PositroniumFormationInPositronAtomCollisions
